import Mathlib

/-!
# Stepladder model at low pressure: step probabilities and collision efficiency

A reactant, dilute in a bath gas at temperature T and low pressure, reacts on reaching the threshold energy E₀. From E₀ − NΔ upward (N a positive integer), each collision changes its energy E by +Δ, with probability p↑(E), or by −Δ. There the thermal distribution is taken as exponential with decay energy F_E·k_B·T. Lower energies form a single reservoir.

In the theorems, x = exp(−Δ/(F_E·k_B·T)), and q is the deviation p↑(E+Δ) − x/(1+x).

Detailed balance gives the recursion p↑(E) = x·(1 − p↑(E+Δ)). It also gives the probability per collision of leaving the reservoir, u_R = (1−x)/(1+x)·W/(1−W), where W is the thermal weight outside the reservoir. The collision efficiency β_c is the low-pressure rate coefficient divided by its strong-collision value. In the high-threshold limit the model yields β_c = (1−x)²/(1+x). These three relations are taken as given.
-/

open Real

namespace StepladderModelAtLowPressureStep

/-- For x > 0, the constant up-step probability p↑ = x/(1+x) satisfies the detailed-balance recursion p↑ = x·(1 − p↑). -/
theorem constant_up_step_probability_solves_detailed_balance (x : ℝ) (hx : 0 < x) :
    x * (1 - x / (1 + x)) = x / (1 + x) := by
  field_simp
  ring

/-- For x > 0, if the up-step probability at E + Δ exceeds x/(1+x) by q > 0, the value that the recursion gives at E deviates from x/(1+x) by −x·q. -/
theorem up_step_deviation_scales_by_neg_x (x q : ℝ) (hx : 0 < x) (hq : 0 < q) :
    x * (1 - (x / (1 + x) + q)) - x / (1 + x) = (-x) * q := by
  field_simp
  ring

/-- For x > 0, the expression for the probability u_R of leaving the reservoir equals one when the thermal weight outside the reservoir is W = (1+x)/2, provided the reservoir weight 1 − W is nonzero. -/
theorem reservoir_exit_probability_eq_one_at_limiting_weight (x : ℝ) (hx : 0 < x) (hne : 1 - (1 + x) / 2 ≠ 0) :
    (1 - x) / (1 + x) * ((1 + x) / 2) / (1 - (1 + x) / 2) = 1 := by
  grind

/-- For x > 0, the derivative of the high-threshold collision efficiency β_c = (1−x)²/(1+x) with respect to x is −(1−x)(3+x)/(1+x)². -/
theorem deriv_high_threshold_collision_efficiency (x : ℝ) (hx : 0 < x) :
    deriv (fun x ↦ (1 - x) ^ 2 / (1 + x)) x = (-(1 - x)) * (3 + x) / (1 + x) ^ 2 := by
  have hder : HasDerivAt (fun x ↦ (1 - x) ^ 2 / (1 + x)) _ x :=
    (((hasDerivAt_id' _).const_sub 1).fun_pow 2).fun_div ((hasDerivAt_id' _).const_add 1) (by positivity)
  rw [hder.deriv]
  ring

end StepladderModelAtLowPressureStep
